import Mathlib

/-!
# Mapping a cracked circular submodel with frozen boundary displacement

A straight crack −a < x < a, y = 0 lies in a homogeneous, linearly elastic solid under antiplane shear. A submodel, the disk of radius R > a centred on the crack, receives on its boundary the displacement of the uncracked, uniformly stressed body. To find the stress intensity factor, the map s(z) = z/(1 + z²/R²), with z = x + iy, turns the disk problem into that of a crack of half-length c = a/(1 + a²/R²) in an unbounded plane.

In the first theorem, x is the coordinate along the crack line and q = 1/R², so s = x/(1 + qx²). In the second, t = x/a and q = a²/R², so 1/(1 + q) is c/a and t/(1 + qt²) is s/a. In both, positive q corresponds to frozen displacement data.
-/

open Real

namespace MappingACrackedCircularSubmodelWith

/-- For q = 1/R² > 0 and x > 0, the derivative of the mapped coordinate s = x/(1 + qx²) with respect to x is (1 − qx²)/(1 + qx²)². -/
theorem map_derivative_along_crack_line (q x : ℝ) (hq : 0 < q) (hx : 0 < x) :
    deriv (fun x ↦ x / (1 + q * x ^ 2)) x = (1 - q * x ^ 2) / (1 + q * x ^ 2) ^ 2 := by
  have hder : HasDerivAt (fun x ↦ x / (1 + q * x ^ 2)) _ x :=
    (hasDerivAt_id' _).fun_div ((((hasDerivAt_id' _).fun_pow 2).const_mul q).const_add 1) (by positivity)
  rw [hder.deriv]
  ring

/-- For q = a²/R² > 0 and t = x/a > 0, the difference (c² − s²)/a² between the squares of the mapped half-length and the mapped coordinate, both in units of a, equals (1 − t²)(1 − q²t²)/((1 + q)²(1 + qt²)²). -/
theorem mapped_half_length_sq_sub_coordinate_sq_factorization (q t : ℝ) (hq : 0 < q) (ht : 0 < t) :
    1 / (1 + q) ^ 2 - (t / (1 + q * t ^ 2)) ^ 2 = (1 - t ^ 2) * (1 - q ^ 2 * t ^ 2) / ((1 + q) ^ 2 * (1 + q * t ^ 2) ^ 2) := by
  field_simp
  ring

end MappingACrackedCircularSubmodelWith
